import Mathlib

/-!
# Rotationally symmetric Zernike terms on a disc: power coefficients and the bow weight

A map, such as a layer thickness on a wafer, is fitted with Zernike functions on a disc, either the full disc or a concentric one left after excluding an edge ring. Here u is the radius divided by that disc's radius, and x = u² is the enclosed area fraction; both are taken positive. In Noll's numbering, the rotationally symmetric functions up to degree four are Z₁ = 1, Z₄ = √3(2u² − 1) and Z₁₁ = √5(6u⁴ − 6u² + 1). In the first two theorems the symmetric part of the map is a quadratic in u². Its coefficients of Z₁, Z₄ and Z₁₁ are b1, b4 (the bow) and b11; its coefficients of 1, u² and u⁴ are k0, k1 and k2. In an area-weighted fit, the bow is √3 times the integral over 0 ≤ x ≤ 1 of the map's angular average times the weight 2x − 1.
-/

open Real

namespace RotationallySymmetricZernikeTermsOnA

/-- Written in powers of u, the combination b1·Z₁ + b4·Z₄ + b11·Z₁₁ has constant term b1 − √3·b4 + √5·b11, u² coefficient 2√3·b4 − 6√5·b11 and u⁴ coefficient 6√5·b11. -/
theorem symmetric_zernike_sum_in_powers_of_radius (u b1 b4 b11 : ℝ) (hu : 0 < u) :
    b1 + b4 * √3 * (2 * u ^ 2 - 1) + b11 * √5 * (6 * u ^ 4 - 6 * u ^ 2 + 1) = b1 - √3 * b4 + √5 * b11 + (2 * √3 * b4 - 6 * √5 * b11) * u ^ 2 + 6 * √5 * b11 * u ^ 4 := by
  ring

/-- The profile k0 + k1·u² + k2·u⁴ equals the combination of Z₁, Z₄ and Z₁₁ with coefficients k0 + k1/2 + k2/3, (k1 + k2)/(2√3) and k2/(6√5), respectively. -/
theorem even_quartic_as_symmetric_zernike_sum (u k0 k1 k2 : ℝ) (hu : 0 < u) :
    k0 + k1 / 2 + k2 / 3 + (k1 + k2) / (2 * √3) * √3 * (2 * u ^ 2 - 1) + k2 / (6 * √5) * √5 * (6 * u ^ 4 - 6 * u ^ 2 + 1) = k0 + k1 * u ^ 2 + k2 * u ^ 4 := by
  field_simp
  ring

/-- The bow weight 2x − 1 is minus the derivative of x(1 − x) with respect to the area fraction x. -/
theorem bow_weight_is_negative_derivative (x : ℝ) (hx : 0 < x) :
    -deriv (fun x ↦ x * (1 - x)) x = 2 * x - 1 := by
  have hder : HasDerivAt (fun x ↦ x * (1 - x)) _ x :=
    (hasDerivAt_id' _).fun_mul ((hasDerivAt_id' _).const_sub 1)
  rw [hder.deriv]
  ring

end RotationallySymmetricZernikeTermsOnA
